import Mathlib

/-!
# Etch depth of a trench, cycle by cycle

A trench of constant width is etched into silicon in cycles. Each cycle is assumed to remove the depth p₀/(1 + z/a), where z is the depth at its start, p₀ the depth per cycle at zero aspect ratio, and a the width times the aspect ratio at which the depth per cycle has halved.

In the theorems, v is 1 + z/a at the start of a cycle and ep is p₀/a, so one cycle takes v to v + ep/v. After n cycles, x is n·ep. The approximate formula for v at x is √(1 + 2x) + ep·log(1 + 2x)/(4√(1 + 2x)), with the natural logarithm. Its first term comes from treating the cycle number as continuous, and its second is the correction for counting whole cycles. One further cycle raises x by ep.
-/

open Real

namespace EtchDepthOfATrenchCycle

/-- One cycle raises the square of v = 1 + z/a by 2·ep + ep²/v². -/
theorem sq_scaled_depth_after_one_cycle (v ep : ℝ) (hv : 0 < v) (hep : 0 < ep) :
    (v + ep / v) ^ 2 = v ^ 2 + 2 * ep + ep ^ 2 / v ^ 2 := by
  field_simp
  ring

/-- For the approximate formula for v, the change over one cycle minus the step ep/v required by the etch law has zero derivative with respect to ep at ep = 0, with x > 0 held fixed. -/
theorem deriv_cycle_law_residual_eq_zero (x : ℝ) (hx : 0 < x) (hne : 4 * √(1 + 2 * (x + 0)) ≠ 0)
    (hne1 : √(1 + 2 * x) + 0 * log (1 + 2 * x) / (4 * √(1 + 2 * x)) ≠ 0) :
    deriv (fun ep ↦ √(1 + 2 * (x + ep)) + ep * log (1 + 2 * (x + ep)) / (4 * √(1 + 2 * (x + ep))) - (√(1 + 2 * x) + ep * log (1 + 2 * x) / (4 * √(1 + 2 * x))) - ep / (√(1 + 2 * x) + ep * log (1 + 2 * x) / (4 * √(1 + 2 * x)))) 0 = 0 := by
  have hder : HasDerivAt (fun ep ↦ √(1 + 2 * (x + ep)) + ep * log (1 + 2 * (x + ep)) / (4 * √(1 + 2 * (x + ep))) - (√(1 + 2 * x) + ep * log (1 + 2 * x) / (4 * √(1 + 2 * x))) - ep / (√(1 + 2 * x) + ep * log (1 + 2 * x) / (4 * √(1 + 2 * x)))) _ 0 :=
    (((((((hasDerivAt_id' _).const_add x).const_mul 2).const_add 1).sqrt (by positivity)).fun_add (((hasDerivAt_id' _).fun_mul (((((hasDerivAt_id' _).const_add x).const_mul 2).const_add 1).log (by positivity))).fun_div ((((((hasDerivAt_id' _).const_add x).const_mul 2).const_add 1).sqrt (by positivity)).const_mul 4) (by positivity))).fun_sub ((((hasDerivAt_id' _).mul_const (log (1 + 2 * x))).div_const (4 * √(1 + 2 * x))).const_add (√(1 + 2 * x)))).fun_sub ((hasDerivAt_id' _).fun_div ((((hasDerivAt_id' _).mul_const (log (1 + 2 * x))).div_const (4 * √(1 + 2 * x))).const_add (√(1 + 2 * x))) (by positivity))
  rw [hder.deriv]
  field_simp
  ring

end EtchDepthOfATrenchCycle
